import Mathlib

/-!
# Entropy and interaction moments of a Bose–Hubbard chain from Fock-sector dimensions

A Bose–Hubbard chain of L sites holds L bosons, its D states weighted equally. Stirling's formula approximates the entropy ln D (in units of k_B) by 2L ln 2 − ½ ln(4πL). For ℓ electrons in ℓ quantum dots, each with one orbital and two spin states, it gives 2ℓ ln 2 − ½ ln(πℓ).

The bosons' interaction energy is proportional to Q = ½ Σᵢ nᵢ(nᵢ − 1), where nᵢ is the occupation of site i. Counting states gives, as premises here, the mean q = ⟨Q⟩ = L(L − 1)/(L + 1) and ⟨Q²⟩ = L(L − 1)f₄ + L(6f₄ + 6f₃ + f₂), with f₂ = (L−1)/(L+1), f₃ = f₂(L−2)/(L+2), f₄ = f₃(L−3)/(L+3).

The positive real x stands for L, ℓ or an occupation n, as each comment specifies; log is the natural logarithm.
-/

open Real

namespace EntropyAndInteractionMomentsOfA

/-- With x the number of sites L, treated as continuous, the Stirling form 2L ln 2 − ½ ln(4πL) of the bosonic entropy at unit filling has the derivative 2 ln 2 − 1/(2L) with respect to L. -/
theorem deriv_boson_stirling_entropy (x : ℝ) (hx : 0 < x) :
    deriv (fun x ↦ 2 * x * log 2 - log (4 * π * x) / 2) x = 2 * log 2 - 1 / (2 * x) := by
  have hder : HasDerivAt (fun x ↦ 2 * x * log 2 - log (4 * π * x) / 2) _ x :=
    (((hasDerivAt_id' _).const_mul 2).mul_const (log 2)).fun_sub ((((hasDerivAt_id' _).const_mul (4 * π)).log (by positivity)).div_const 2)
  rw [hder.deriv]
  field_simp

/-- With x the occupation n of a site, the square of n(n − 1) equals n(n − 1)(n − 2)(n − 3) + 4n(n − 1)(n − 2) + 2n(n − 1). -/
theorem occupation_falling_factorial_sq (x : ℝ) (hx : 0 < x) :
    (x * (x - 1)) ^ 2 = x * (x - 1) * (x - 2) * (x - 3) + 4 * x * (x - 1) * (x - 2) + 2 * x * (x - 1) := by
  ring

/-- With x the number of sites L, the expression L(L − 1)f₄ + L(6f₄ + 6f₃ + f₂) for ⟨Q²⟩ equals q²(L + 1)(L + 8)/((L + 2)(L + 3)). -/
theorem interaction_second_moment_closed_form (x : ℝ) (hx : 0 < x) :
    x * (x - 1) * (x - 1) * (x - 2) * (x - 3) / ((x + 1) * (x + 2) * (x + 3)) + x * (6 * (x - 1) * (x - 2) * (x - 3) / ((x + 1) * (x + 2) * (x + 3)) + 6 * (x - 1) * (x - 2) / ((x + 1) * (x + 2)) + (x - 1) / (x + 1)) = (x * (x - 1) / (x + 1)) ^ 2 * (x + 1) * (x + 8) / ((x + 2) * (x + 3)) := by
  field_simp
  ring

/-- With x the number of sites L, subtracting 1 from (L + 1)(L + 8)/((L + 2)(L + 3)), the expression for ⟨Q²⟩/q², gives 2(2L + 1)/((L + 2)(L + 3)). -/
theorem interaction_relative_variance_closed_form (x : ℝ) (hx : 0 < x) :
    (x + 1) * (x + 8) / ((x + 2) * (x + 3)) - 1 = 2 * (2 * x + 1) / ((x + 2) * (x + 3)) := by
  field_simp
  ring

/-- With x the number of quantum dots ℓ, treated as continuous, the Stirling form 2ℓ ln 2 − ½ ln(πℓ) of the electrons' entropy at half filling has the derivative 2 ln 2 − 1/(2ℓ) with respect to ℓ. -/
theorem deriv_dot_chain_stirling_entropy (x : ℝ) (hx : 0 < x) :
    deriv (fun x ↦ 2 * x * log 2 - log (π * x) / 2) x = 2 * log 2 - 1 / (2 * x) := by
  have hder : HasDerivAt (fun x ↦ 2 * x * log 2 - log (π * x) / 2) _ x :=
    (((hasDerivAt_id' _).const_mul 2).mul_const (log 2)).fun_sub ((((hasDerivAt_id' _).const_mul π).log (by positivity)).div_const 2)
  rw [hder.deriv]
  field_simp

end EntropyAndInteractionMomentsOfA
